import Mathlib

/-!
# Ionised fraction from the Saha equation, with and without internal states

Atoms, singly charged ions and electrons form ideal classical gases in local equilibrium at temperature T. The plasma fixes the electron density nel. Magnetic fields, double ionisation, lowering of the ionisation energy Eᵢ and the atom–ion mass difference are neglected. The Saha equation nᵢ·nel/nₐ = S, with ion density nᵢ and atom density nₐ, gives the ionised fraction f = nᵢ/(nᵢ + nₐ) = S/(nel + S).

Wrongly allowing each particle a single internal state replaces S by s0 = λₑ⁻³·exp(−Eᵢ/kT), where λₑ is the electron's thermal wavelength, and gives the fraction f₀ = s0/(nel + s0). The correct constant is S = gg·s0. The missing factor gg = 2Zᵢ/Zₐ combines the electron's two spin states with the internal partition functions Zᵢ of the ion and Zₐ of the atom. The theorems take these expressions for f and f₀ as given.
-/

open Real

namespace IonisedFractionFromTheSahaEquation

/-- When the Saha constant S equals the positive electron density nel, the ionised fraction S/(nel + S) is 1/2. -/
theorem ionised_fraction_half_when_saha_constant_eq_electron_density (nel : ℝ) (hnel : 0 < nel) :
    nel / (nel + nel) = 1 / 2 := by
  field_simp
  ring

/-- For positive nel, s0 and gg, the ratio f/f₀ of the ionised fraction with Saha constant gg·s0 to that with the miscounted constant s0 equals gg·(nel + s0)/(nel + gg·s0). -/
theorem ratio_of_correct_to_miscounted_ionised_fraction (nel s0 gg : ℝ) (hnel : 0 < nel) (hs0 : 0 < s0) (hgg : 0 < gg) :
    gg * s0 / (nel + gg * s0) / (s0 / (nel + s0)) = gg * (nel + s0) / (nel + gg * s0) := by
  field_simp

end IonisedFractionFromTheSahaEquation
